import Mathlib

/-!
# Limiting oxygen concentration of inerted methane: energy balance and error sensitivities

Stoichiometric methane and oxygen, diluted with an inert blend of nitrogen and a gas X, burn completely and adiabatically at constant pressure. Gases are ideal and heat capacities constant. At the flammability limit the mixture just heats from T₀ to a blend-independent temperature T_L.

Per mole of fuel, n moles of oxygen are used, q is the heat released, and hp is the products' sensible enthalpy; hi is the sensible enthalpy per mole of inert gas. The limit requires m = (q−hp)/hi moles of inert gas per mole of fuel. The limiting oxygen concentration, a mole fraction, is l = n/(1+n+m); ep is its relative reading error.

The quantity z = 1/m is linear in the blend's fraction of X, with intercept ga at pure nitrogen. Nitrogen's molar heat capacity is cn, and cp is the products' heat capacity per mole of fuel.
-/

open Real

namespace LimitingOxygenConcentrationOfInertedMethane

/-- At fixed n, q and hp, the derivative of the limiting oxygen concentration l with respect to the molar sensible enthalpy hi of the inert gas is l²·m/(n·hi), where m = (q−hp)/hi and l = n/(1+n+m). -/
theorem loc_derivative_wrt_inert_enthalpy (n q hp hi : ℝ) (hn : 0 < n) (hq : 0 < q) (hhp : 0 < hp) (hhi : 0 < hi)
    (hne : 1 + n + (q - hp) / hi ≠ 0) :
    deriv (fun hi ↦ n / (1 + n + (q - hp) / hi)) hi = (n / (1 + n + (q - hp) / hi)) ^ 2 * ((q - hp) / hi) / (n * hi) := by
  have hder : HasDerivAt (fun hi ↦ n / (1 + n + (q - hp) / hi)) _ hi :=
    (hasDerivAt_const _ n).fun_div (((hasDerivAt_const _ (q - hp)).fun_div (hasDerivAt_id' _) (by positivity)).const_add (1 + n)) hne
  rw [hder.deriv]
  field_simp
  ring

/-- With the amount of inert gas m = (q−hp)/hi from the energy balance, the limiting oxygen concentration n/(1+n+m) equals n·hi/(q−hp+(1+n)·hi). -/
theorem loc_in_terms_of_enthalpies (n q hp hi : ℝ) (hn : 0 < n) (hq : 0 < q) (hhp : 0 < hp) (hhi : 0 < hi)
    (hne : 1 + n + (q - hp) / hi ≠ 0) (hne1 : q - hp + (1 + n) * hi ≠ 0) :
    n / (1 + n + (q - hp) / hi) = n * hi / (q - hp + (1 + n) * hi) := by
  grind

/-- With m = (n−(1+n)·l)/l moles of inert gas per mole of fuel, the oxygen mole fraction n/(1+n+m) equals l. -/
theorem inert_amount_gives_oxygen_fraction (n l : ℝ) (hn : 0 < n) (hl : 0 < l) (hne : 1 + n + (n - (1 + n) * l) / l ≠ 0) :
    n / (1 + n + (n - (1 + n) * l) / l) = l := by
  grind

/-- The reciprocal amount of inert gas, z = l/(n−(1+n)·l), has derivative n/(n−(1+n)·l)² with respect to the limiting oxygen concentration l. -/
theorem reciprocal_inert_amount_derivative_wrt_loc (n l : ℝ) (hn : 0 < n) (hl : 0 < l) (hne : n - (1 + n) * l ≠ 0)
    (hne1 : (n - (1 + n) * l) ^ 2 ≠ 0) :
    deriv (fun l ↦ l / (n - (1 + n) * l)) l = n / (n - (1 + n) * l) ^ 2 := by
  have hder : HasDerivAt (fun l ↦ l / (n - (1 + n) * l)) _ l :=
    (hasDerivAt_id' _).fun_div (((hasDerivAt_id' _).const_mul (1 + n)).const_sub n) hne
  rw [hder.deriv]
  ring

/-- At fixed q, cn and cp, the temperature rise at the limit, T_L−T₀ = ga·q/(cn+ga·cp), has derivative q·cn/(cn+ga·cp)² with respect to the intercept ga. -/
theorem limit_temperature_rise_derivative_wrt_intercept (q ga cn cp : ℝ) (hq : 0 < q) (hga : 0 < ga) (hcn : 0 < cn) (hcp : 0 < cp) :
    deriv (fun ga ↦ ga * q / (cn + ga * cp)) ga = q * cn / (cn + ga * cp) ^ 2 := by
  have hder : HasDerivAt (fun ga ↦ ga * q / (cn + ga * cp)) _ ga :=
    ((hasDerivAt_id' _).mul_const q).fun_div (((hasDerivAt_id' _).mul_const cp).const_add cn) (by positivity)
  rw [hder.deriv]
  ring

/-- If the reading l is replaced by l·(1+ep) in z = l/(n−(1+n)·l), the derivative of z with respect to ep at ep = 0, divided by the unperturbed z, equals 1+(1+n)·z. -/
theorem relative_sensitivity_of_reciprocal_inert_amount_to_scale_error (n l : ℝ) (hn : 0 < n) (hl : 0 < l) (hne : n - (1 + n) * l * (1 + 0) ≠ 0)
    (hne1 : n - (1 + n) * l ≠ 0) :
    deriv (fun ep ↦ l * (1 + ep) / (n - (1 + n) * l * (1 + ep))) 0 * (n - (1 + n) * l) / l = 1 + (1 + n) * l / (n - (1 + n) * l) := by
  have hder : HasDerivAt (fun ep ↦ l * (1 + ep) / (n - (1 + n) * l * (1 + ep))) _ 0 :=
    (((hasDerivAt_id' _).const_add 1).const_mul l).fun_div ((((hasDerivAt_id' _).const_add 1).const_mul ((1 + n) * l)).const_sub n) (by positivity)
  rw [hder.deriv]
  grind

end LimitingOxygenConcentrationOfInertedMethane
